import Mathlib

/-!
# Transient image growth from reticle heating

A freely expanding reticle plate has thickness ds, thermal conductivity ks, heat capacity per volume rs (density times specific heat) and linear expansion coefficient al. From time t = 0 its patterned face z = ds/2 absorbs a constant, uniform flux qs. Each face loses heat with coefficient hs. The coordinates xx, yy (lateral) and z are measured from the plate's centre, and strains are small.

The temperature rise is modelled as th + de·2z/ds, with mean th, excess de at the patterned face, and gradient gs = 2·de/ds. The values of th and de at time t are thS and deS. The one-mode time constant is taus = rs·ds/(2·hs), and the Biot number is Bs = hs·ds/(2·ks). The lens divides lateral positions by the reduction ratio Ms, and Xs is the field's half-width on the wafer. Comments write θ∞ for qs/(2·hs) and u_x, u_y, u_z for displacements.
-/

open Real

namespace TransientImageGrowthFromReticleHeating

/-- For t > 0, the mean temperature rise θ(t) = θ∞·(1 − exp(−t/taus)) satisfies the one-mode heat balance rs·ds·dθ/dt + 2·hs·θ = qs. -/
theorem mean_temperature_satisfies_heat_balance (qs hs ds rs t taus thS : ℝ) (hqs : 0 < qs) (hhs : 0 < hs) (hds : 0 < ds) (hrs : 0 < rs)
    (ht : 0 < t) (etaus : taus = rs * ds / (2 * hs))
    (ethS : thS = qs / (2 * hs) * (1 - exp ((-t) / taus))) :
    rs * ds * deriv (fun t ↦ qs / (2 * hs) * (1 - exp ((-t) / (rs * ds / (2 * hs))))) t + 2 * hs * thS = qs := by
  subst ethS etaus
  have hder : HasDerivAt (fun t ↦ qs / (2 * hs) * (1 - exp ((-t) / (rs * ds / (2 * hs))))) _ t :=
    (((hasDerivAt_id' _).fun_neg.div_const (rs * ds / (2 * hs))).exp.const_sub 1).const_mul (qs / (2 * hs))
  rw [hder.deriv]
  field_simp
  ring

/-- For t > 0, the excess temperature of the patterned face δ(t) = θ∞·Bs/(1 + Bs)·(1 − exp(−t/τ′)), with τ′ = taus·Bs/(3·(1 + Bs)), satisfies the second-mode equation (rs·ds/3)·dδ/dt + (2·hs + 4·ks/ds)·δ = qs. -/
theorem face_excess_satisfies_second_mode_equation (qs hs ks ds rs t Bs taus deS : ℝ) (hqs : 0 < qs) (hhs : 0 < hs) (hks : 0 < ks)
    (hds : 0 < ds) (hrs : 0 < rs) (ht : 0 < t) (eBs : Bs = hs * ds / (2 * ks))
    (etaus : taus = rs * ds / (2 * hs))
    (edeS : deS = qs / (2 * hs) * Bs / (1 + Bs) * (1 - exp ((-3) * t * (1 + Bs) / (taus * Bs)))) :
    rs * ds / 3 * deriv (fun t ↦ qs / (2 * hs) * (hs * ds / (2 * ks)) / (1 + hs * ds / (2 * ks)) * (1 - exp ((-3) * t * (1 + hs * ds / (2 * ks)) / (rs * ds / (2 * hs) * (hs * ds / (2 * ks)))))) t + (2 * hs + 4 * ks / ds) * deS = qs := by
  subst edeS etaus eBs
  have hder : HasDerivAt (fun t ↦ qs / (2 * hs) * (hs * ds / (2 * ks)) / (1 + hs * ds / (2 * ks)) * (1 - exp ((-3) * t * (1 + hs * ds / (2 * ks)) / (rs * ds / (2 * hs) * (hs * ds / (2 * ks)))))) _ t :=
    (((((hasDerivAt_id' _).const_mul (-3)).mul_const (1 + hs * ds / (2 * ks))).div_const (rs * ds / (2 * hs) * (hs * ds / (2 * ks)))).exp.const_sub 1).const_mul (qs / (2 * hs) * (hs * ds / (2 * ks)) / (1 + hs * ds / (2 * ks)))
  rw [hder.deriv]
  field_simp
  ring

/-- For the displacement u_x = al·(th + gs·z)·xx, the normal strain ∂u_x/∂xx equals the free thermal strain al·(th + gs·z). -/
theorem normal_strain_x_equals_thermal_strain (ds al th de xx z gs : ℝ) (hds : 0 < ds) (hal : 0 < al) (hth : 0 < th) (hde : 0 < de)
    (egs : gs = 2 * de / ds) :
    deriv (fun xx ↦ al * (th + 2 * de / ds * z) * xx) xx = al * (th + gs * z) := by
  subst egs
  have hder : HasDerivAt (fun xx ↦ al * (th + 2 * de / ds * z) * xx) _ xx :=
    (hasDerivAt_id' _).const_mul (al * (th + 2 * de / ds * z))
  rw [hder.deriv]
  ring

/-- For the displacement u_y = al·(th + gs·z)·yy, the normal strain ∂u_y/∂yy equals the free thermal strain al·(th + gs·z). -/
theorem normal_strain_y_equals_thermal_strain (ds al th de yy z gs : ℝ) (hds : 0 < ds) (hal : 0 < al) (hth : 0 < th) (hde : 0 < de)
    (egs : gs = 2 * de / ds) :
    deriv (fun yy ↦ al * (th + 2 * de / ds * z) * yy) yy = al * (th + gs * z) := by
  subst egs
  have hder : HasDerivAt (fun yy ↦ al * (th + 2 * de / ds * z) * yy) _ yy :=
    (hasDerivAt_id' _).const_mul (al * (th + 2 * de / ds * z))
  rw [hder.deriv]
  ring

/-- For u_x = al·(th + gs·z)·xx and u_z = al·(th·z + gs·(z² − xx² − yy²)/2), the derivative ∂u_x/∂z equals −∂u_z/∂xx, so the xz shear strain is zero. -/
theorem shear_strain_xz_vanishes (ds al th de xx yy z : ℝ) (hds : 0 < ds) (hal : 0 < al) (hth : 0 < th) (hde : 0 < de) :
    deriv (fun z ↦ al * (th + 2 * de / ds * z) * xx) z = -deriv (fun xx ↦ al * (th * z + 2 * de / ds * (z ^ 2 - xx ^ 2 - yy ^ 2) / 2)) xx := by
  have hder1 : HasDerivAt (fun z ↦ al * (th + 2 * de / ds * z) * xx) _ z :=
    ((((hasDerivAt_id' _).const_mul (2 * de / ds)).const_add th).const_mul al).mul_const xx
  have hder2 : HasDerivAt (fun xx ↦ al * (th * z + 2 * de / ds * (z ^ 2 - xx ^ 2 - yy ^ 2) / 2)) _ xx :=
    (((((((hasDerivAt_id' _).fun_pow 2).const_sub (z ^ 2)).sub_const (yy ^ 2)).const_mul (2 * de / ds)).div_const 2).const_add (th * z)).const_mul al
  rw [hder1.deriv, hder2.deriv]
  ring

/-- For u_y = al·(th + gs·z)·yy and u_z = al·(th·z + gs·(z² − xx² − yy²)/2), the derivative ∂u_y/∂z equals −∂u_z/∂yy, so the yz shear strain is zero. -/
theorem shear_strain_yz_vanishes (ds al th de xx yy z : ℝ) (hds : 0 < ds) (hal : 0 < al) (hth : 0 < th) (hde : 0 < de) :
    deriv (fun z ↦ al * (th + 2 * de / ds * z) * yy) z = -deriv (fun yy ↦ al * (th * z + 2 * de / ds * (z ^ 2 - xx ^ 2 - yy ^ 2) / 2)) yy := by
  have hder1 : HasDerivAt (fun z ↦ al * (th + 2 * de / ds * z) * yy) _ z :=
    ((((hasDerivAt_id' _).const_mul (2 * de / ds)).const_add th).const_mul al).mul_const yy
  have hder2 : HasDerivAt (fun yy ↦ al * (th * z + 2 * de / ds * (z ^ 2 - xx ^ 2 - yy ^ 2) / 2)) _ yy :=
    ((((((hasDerivAt_id' _).fun_pow 2).const_sub (z ^ 2 - xx ^ 2)).const_mul (2 * de / ds)).div_const 2).const_add (th * z)).const_mul al
  rw [hder1.deriv, hder2.deriv]
  ring

/-- The displacement u_x at the pattern edge xx = Ms·Xs, z = ds/2, divided by the reduction ratio Ms, equals al·(th + de)·Xs. -/
theorem two_mode_image_edge_shift (ds al Ms Xs th de : ℝ) (hds : 0 < ds) (hal : 0 < al) (hMs : 0 < Ms) (hXs : 0 < Xs)
    (hth : 0 < th) (hde : 0 < de) :
    al * (th + 2 * de / ds * (ds / 2)) * (Ms * Xs) / Ms = al * (th + de) * Xs := by
  field_simp

/-- The product of the Biot number Bs and the time constant taus equals rs·ds²/(4·ks), the heat diffusion time for half the thickness. -/
theorem biot_number_times_time_constant_is_diffusion_time (hs ks ds rs Bs taus : ℝ) (hhs : 0 < hs) (hks : 0 < ks) (hds : 0 < ds) (hrs : 0 < rs)
    (eBs : Bs = hs * ds / (2 * ks)) (etaus : taus = rs * ds / (2 * hs)) :
    Bs * taus = rs * ds ^ 2 / (4 * ks) := by
  subst etaus eBs
  field_simp
  ring

/-- The steady linear profile T(z) = θ∞·(1 + (Bs/(1 + Bs))·2z/ds) satisfies the boundary condition of the patterned face, ks·dT/dz + hs·T(ds/2) = qs. -/
theorem steady_profile_satisfies_patterned_face_condition (qs hs ks ds z : ℝ) (hqs : 0 < qs) (hhs : 0 < hs) (hks : 0 < ks) (hds : 0 < ds) :
    ks * deriv (fun z ↦ qs / (2 * hs) * (1 + hs * ds / (2 * ks) / (1 + hs * ds / (2 * ks)) * 2 * z / ds)) z + hs * (qs / (2 * hs) * (1 + hs * ds / (2 * ks) / (1 + hs * ds / (2 * ks)) * 2 * (ds / 2) / ds)) = qs := by
  have hder : HasDerivAt (fun z ↦ qs / (2 * hs) * (1 + hs * ds / (2 * ks) / (1 + hs * ds / (2 * ks)) * 2 * z / ds)) _ z :=
    ((((hasDerivAt_id' _).const_mul (hs * ds / (2 * ks) / (1 + hs * ds / (2 * ks)) * 2)).div_const ds).const_add 1).const_mul (qs / (2 * hs))
  rw [hder.deriv]
  field_simp
  ring

/-- The steady linear profile T(z) = θ∞·(1 + (Bs/(1 + Bs))·2z/ds) satisfies the boundary condition of the back face, ks·dT/dz = hs·T(−ds/2). -/
theorem steady_profile_satisfies_back_face_condition (qs hs ks ds z : ℝ) (hqs : 0 < qs) (hhs : 0 < hs) (hks : 0 < ks) (hds : 0 < ds) :
    ks * deriv (fun z ↦ qs / (2 * hs) * (1 + hs * ds / (2 * ks) / (1 + hs * ds / (2 * ks)) * 2 * z / ds)) z = hs * (qs / (2 * hs) * (1 + hs * ds / (2 * ks) / (1 + hs * ds / (2 * ks)) * 2 * ((-ds) / 2) / ds)) := by
  have hder : HasDerivAt (fun z ↦ qs / (2 * hs) * (1 + hs * ds / (2 * ks) / (1 + hs * ds / (2 * ks)) * 2 * z / ds)) _ z :=
    ((((hasDerivAt_id' _).const_mul (hs * ds / (2 * ks) / (1 + hs * ds / (2 * ks)) * 2)).div_const ds).const_add 1).const_mul (qs / (2 * hs))
  rw [hder.deriv]
  field_simp
  ring

end TransientImageGrowthFromReticleHeating
